import Mathlib

/-!
# Growth of pulse duration in a one-loop pulse stretcher

A lossless pulse stretcher has a splitter of reflectivity R (0<R<1) and a loop of round-trip time T. The reflected part of a pulse goes straight to the output; the rest circulates, releasing the fraction 1−R at each return. The powers of these replicas add. Duration means (∫I dt)²/∫I² dt for the power I(t), and the growth factor G is output duration divided by input duration.

The following formulas are taken as given. Without overlap of the replicas, the growth factor is Gf = (1+R)/(1−3R+4R²). With overlap, 1/G = 1/Gf + [4(1−R)²/(1+R)]·Σ Rᵐ C(mT), summed over m≥1, where C is the normalised autocorrelation of the input power. For a rectangular pulse of width τ₀, C(mT) = max(0, 1−mT/τ₀).
-/

open Real

namespace GrowthOfPulseDurationInA

/-- The reciprocal of the growth factor without overlap equals 4(1+R) + 8/(1+R) − 11. -/
theorem inverse_growth_without_overlap_partial_fractions (R Gf : ℝ) (hR : 0 < R) (hne : 1 - 3 * R + 4 * R ^ 2 ≠ 0) (hne1 : Gf ≠ 0)
    (eGf : Gf = (1 + R) / (1 - 3 * R + 4 * R ^ 2)) :
    1 / Gf = 4 * (1 + R) + 8 / (1 + R) - 11 := by
  subst eGf
  field_simp
  ring

/-- The numerator 1+R of the growth factor without overlap, minus three times its denominator 1−3R+4R², factors as −2(3R−1)(2R−1). -/
theorem growth_numerator_minus_three_denominators_factors (R : ℝ) (hR : 0 < R) :
    1 + R - 3 * (1 - 3 * R + 4 * R ^ 2) = (-2) * (3 * R - 1) * (2 * R - 1) := by
  ring

/-- For a rectangular pulse with a round-trip time of one quarter of its width, 1/Gf and the three overlap terms, with autocorrelations 3/4, 1/2 and 1/4, add up to 1 − R(1−R⁴)/(1+R). -/
theorem inverse_growth_rectangular_pulse_quarter_delay (R Gf : ℝ) (hR : 0 < R) (hne : 1 - 3 * R + 4 * R ^ 2 ≠ 0) (hne1 : Gf ≠ 0)
    (eGf : Gf = (1 + R) / (1 - 3 * R + 4 * R ^ 2)) :
    1 / Gf + 4 * (1 - R) ^ 2 / (1 + R) * (3 * R / 4 + R ^ 2 / 2 + R ^ 3 / 4) = 1 - R * (1 - R ^ 4) / (1 + R) := by
  subst eGf
  field_simp
  ring

end GrowthOfPulseDurationInA
